import Mathlib

/-!
# Rate law for the decomposition of adsorbed SiCl₂ on Si(100)

Adsorbed SiCl₂ on Si(100) decomposes with the help of two free neighbouring sites. Sites are equivalent and hold at most one adsorbate; adsorbates are randomly distributed and do not interact. Decomposition is irreversible and leaves the adsorption equilibria undisturbed. Temperature and the H₂ and HCl pressures are fixed.

Here x = K P, with P the SiCl₂ pressure and K its adsorption constant, and s = 1 + B, with B the pressure-independent ratio of sites holding H or Cl to free sites. The SiCl₂ coverage is x/(s + x). With rate constant k, the rate per site is R = k x/(s + x)ⁿ, where n counts all sites involved, including the molecule's own. For SiCl₂, n = 3; counting only the free sites wrongly gives exponent 2. Derivatives are taken with respect to x, and the apparent reaction order is (x/R) dR/dx.
-/

open Real

namespace RateLawForTheDecompositionOf

/-- For positive x and s, the two-site law R/k = x/(s + x)², which is the wrong law for SiCl₂, has the derivative (s − x)/(s + x)³. -/
theorem deriv_two_site_rate (x s : ℝ) (hx : 0 < x) (hs : 0 < s) :
    deriv (fun x ↦ x / (s + x) ^ 2) x = (s - x) / (s + x) ^ 3 := by
  have hder : HasDerivAt (fun x ↦ x / (s + x) ^ 2) _ x :=
    (hasDerivAt_id' _).fun_div (((hasDerivAt_id' _).const_add s).fun_pow 2) (by positivity)
  rw [hder.deriv]
  field_simp
  ring

/-- For positive s and positive n ≠ 1, the SiCl₂ coverage x/(s + x) at x = s/(n − 1) equals 1/n. -/
theorem coverage_eq_one_div_n_at_s_div_n_sub_one (s n : ℝ) (hs : 0 < s) (hn : 0 < n) (hne : s + s / (n - 1) ≠ 0) (hne1 : n - 1 ≠ 0) :
    s / (n - 1) / (s + s / (n - 1)) = 1 / n := by
  grind

/-- For positive x and s, the law R/k = x/(s + x) of a decomposition that needs no free site has the derivative s/(s + x)². -/
theorem deriv_single_site_rate (x s : ℝ) (hx : 0 < x) (hs : 0 < s) :
    deriv (fun x ↦ x / (s + x)) x = s / (s + x) ^ 2 := by
  have hder : HasDerivAt (fun x ↦ x / (s + x)) _ x :=
    (hasDerivAt_id' _).fun_div ((hasDerivAt_id' _).const_add s) (by positivity)
  rw [hder.deriv]
  ring

/-- At x = s, where the wrong two-site law is stationary, the correct three-site law R/k = x/(s + x)³ has the apparent reaction order −1/2. -/
theorem three_site_order_eq_neg_half_at_s (s : ℝ) (hs : 0 < s) :
    s * deriv (fun x ↦ x / (s + x) ^ 3) s / (s / (s + s) ^ 3) = (-1) / 2 := by
  have hder : HasDerivAt (fun x ↦ x / (s + x) ^ 3) _ s :=
    (hasDerivAt_id' _).fun_div (((hasDerivAt_id' _).const_add s).fun_pow 3) (by positivity)
  rw [hder.deriv]
  field_simp
  ring

/-- At x = s/2, the wrong two-site law R/k = x/(s + x)² has the apparent reaction order 1/3. -/
theorem two_site_order_eq_third_at_half_s (s : ℝ) (hs : 0 < s) :
    s / 2 * deriv (fun x ↦ x / (s + x) ^ 2) (s / 2) / (s / 2 / (s + s / 2) ^ 2) = 1 / 3 := by
  have hder : HasDerivAt (fun x ↦ x / (s + x) ^ 2) _ (s / 2) :=
    (hasDerivAt_id' _).fun_div (((hasDerivAt_id' _).const_add s).fun_pow 2) (by positivity)
  rw [hder.deriv]
  field_simp
  ring

end RateLawForTheDecompositionOf
